import Mathlib

/-!
# Relative stability of two ionic structure types in the Born model

Two crystal structures of the same ions with charges ±e are compared in the Born model. The static energy per ion pair is U(r) = −Mk/r + zb/rⁿ, with nearest-neighbour distance r, Madelung constant M referred to r, coordination number z and k = e²/(4πε₀). Both structures share b > 0 and n > 1; structure 2 has the higher coordination. The ratio of their equilibrium energies, Q = |U₀,₂|/|U₀,₁|, then obeys ln Q = p − d/(n − 1), and Q = 1 at the crossover exponent.

In the first two theorems, p = ln(M₂/M₁) and d = ln(z₂/z₁) − ln(M₂/M₁), both positive; u is 1/(n − 1) and x is the exponent n. In the third theorem, p is M₂ itself, q is M₁ and w = ln(z₂/z₁), so the crossover exponent is w / log (p/q).
-/

open Real

namespace RelativeStabilityOfTwoIonicStructure

/-- The derivative of the energy ratio Q with respect to u = 1/(n − 1), taken at the hard-repulsion point u = 0, is −d·exp(p), which is −d·M₂/M₁. -/
theorem deriv_energy_ratio_at_hard_repulsion_limit (p d : ℝ) (hp : 0 < p) (hd : 0 < d) :
    deriv (fun u ↦ exp (p - d * u)) 0 = (-d) * exp p := by
  have hder : HasDerivAt (fun u ↦ exp (p - d * u)) _ 0 :=
    (((hasDerivAt_id' _).const_mul d).const_sub p).exp
  rw [hder.deriv]
  ring

/-- At the crossover exponent n = 1 + d/p, the derivative of ln Q with respect to the repulsion exponent n is p²/d. -/
theorem deriv_log_energy_ratio_at_crossover (p d : ℝ) (hp : 0 < p) (hd : 0 < d) (hne : 1 + d / p - 1 ≠ 0) :
    deriv (fun x ↦ p - d / (x - 1)) (1 + d / p) = p ^ 2 / d := by
  have hder : HasDerivAt (fun x ↦ p - d / (x - 1)) _ (1 + d / p) :=
    ((hasDerivAt_const _ d).fun_div ((hasDerivAt_id' _).sub_const 1) (by positivity)).const_sub p
  rw [hder.deriv]
  grind

/-- The derivative of the crossover exponent with respect to the Madelung constant p of the structure with higher coordination, at fixed q and w, is −w/(p·ln²(p/q)). -/
theorem deriv_crossover_exponent_wrt_madelung_constant (p q w : ℝ) (hp : 0 < p) (hq : 0 < q) (hw : 0 < w) (hne : log (p / q) ≠ 0)
    (hne1 : p * (log (p / q)) ^ 2 ≠ 0) :
    deriv (fun p ↦ w / log (p / q)) p = (-w) / (p * (log (p / q)) ^ 2) := by
  have hder : HasDerivAt (fun p ↦ w / log (p / q)) _ p :=
    (hasDerivAt_const _ w).fun_div (((hasDerivAt_id' _).div_const q).log (by positivity)) hne
  rw [hder.deriv]
  field_simp
  ring

end RelativeStabilityOfTwoIonicStructure
